import Mathlib

/-!
# Film potential and front threshold voltage of a fully depleted transistor

A uniformly doped p-type film of thickness t and permittivity es lies between a front gate oxide and a buried oxide, with a gate behind each. The film is fully depleted, with charge density −rho; mobile charge and interface traps are neglected. The position x runs from the front surface (x = 0) to the back surface (x = t), and u = x/t. The potential is measured from neutral film material; pf and pb are its values at the front and back surfaces. At front threshold, pf is a fixed value independent of the back gate voltage. Per unit area, Cs = es/t, Cf and Cb are the capacitances of the film, the front oxide and the buried oxide, and Qd = rho·t is the magnitude of the film charge. Vff and Vfb are the flat-band voltages of the front and back gates.
-/

open Real

namespace FilmPotentialAndFrontThresholdVoltage

/-- The parabolic potential in the depleted film takes the value pf at the front surface. -/
theorem potential_at_front_surface (t es rho pf pb : ℝ) (ht : 0 < t) (hes : 0 < es) (hrho : 0 < rho) (hpf : 0 < pf)
    (hpb : 0 < pb) :
    pf + (pb - pf) * 0 / t - rho * 0 * (t - 0) / (2 * es) = pf := by
  ring

/-- The parabolic potential in the depleted film takes the value pb at the back surface. -/
theorem potential_at_back_surface (t es rho pf pb : ℝ) (ht : 0 < t) (hes : 0 < es) (hrho : 0 < rho) (hpf : 0 < pf)
    (hpb : 0 < pb) :
    pf + (pb - pf) * t / t - rho * t * (t - t) / (2 * es) = pb := by
  field_simp
  ring

/-- For the parabolic potential, the electric field at the front surface is (pf − pb)/t plus the doping term rho·t/(2·es). -/
theorem field_at_front_surface (t es rho pf pb : ℝ) (ht : 0 < t) (hes : 0 < es) (hrho : 0 < rho) (hpf : 0 < pf)
    (hpb : 0 < pb) :
    -deriv (fun x ↦ pf + (pb - pf) * x / t - rho * x * (t - x) / (2 * es)) 0 = (pf - pb) / t + rho * t / (2 * es) := by
  have hder : HasDerivAt (fun x ↦ pf + (pb - pf) * x / t - rho * x * (t - x) / (2 * es)) _ 0 :=
    ((((hasDerivAt_id' _).const_mul (pb - pf)).div_const t).const_add pf).fun_sub ((((hasDerivAt_id' _).const_mul rho).fun_mul ((hasDerivAt_id' _).const_sub t)).div_const (2 * es))
  rw [hder.deriv]
  ring

/-- For the parabolic potential, the electric field at the back surface is (pf − pb)/t minus the doping term rho·t/(2·es). -/
theorem field_at_back_surface (t es rho pf pb : ℝ) (ht : 0 < t) (hes : 0 < es) (hrho : 0 < rho) (hpf : 0 < pf)
    (hpb : 0 < pb) :
    -deriv (fun x ↦ pf + (pb - pf) * x / t - rho * x * (t - x) / (2 * es)) t = (pf - pb) / t - rho * t / (2 * es) := by
  have hder : HasDerivAt (fun x ↦ pf + (pb - pf) * x / t - rho * x * (t - x) / (2 * es)) _ t :=
    ((((hasDerivAt_id' _).const_mul (pb - pf)).div_const t).const_add pf).fun_sub ((((hasDerivAt_id' _).const_mul rho).fun_mul ((hasDerivAt_id' _).const_sub t)).div_const (2 * es))
  rw [hder.deriv]
  ring

/-- At the back gate voltage that belongs to a back surface potential of zero, the formula for the front threshold voltage gives Vff + pf·(1 + Cs/Cf) + Qd/(2·Cf). -/
theorem threshold_voltage_at_zero_back_surface_potential (t es rho pf Cf Cb Vff Vfb Cs Qd : ℝ) (ht : 0 < t) (hes : 0 < es) (hrho : 0 < rho)
    (hpf : 0 < pf) (hCf : 0 < Cf) (hCb : 0 < Cb) (eCs : Cs = es / t) (eQd : Qd = rho * t) :
    Vff + pf + es / t * Cb / (Cf * (es / t + Cb)) * (pf + Vfb - (Vfb - Cs * pf / Cb + Qd / (2 * Cb))) + rho * t / (2 * Cf) * (1 + es / t / (es / t + Cb)) = Vff + pf * (1 + Cs / Cf) + Qd / (2 * Cf) := by
  subst eQd eCs
  field_simp
  ring

/-- At the back gate voltage that belongs to a back surface potential equal to pf, the formula for the front threshold voltage gives Vff + pf + Qd/(2·Cf). -/
theorem threshold_voltage_at_equal_surface_potentials (t es rho pf Cf Cb Vff Vfb Qd : ℝ) (ht : 0 < t) (hes : 0 < es) (hrho : 0 < rho)
    (hpf : 0 < pf) (hCf : 0 < Cf) (hCb : 0 < Cb) (eQd : Qd = rho * t) :
    Vff + pf + es / t * Cb / (Cf * (es / t + Cb)) * (pf + Vfb - (Vfb + pf + Qd / (2 * Cb))) + rho * t / (2 * Cf) * (1 + es / t / (es / t + Cb)) = Vff + pf + Qd / (2 * Cf) := by
  subst eQd
  field_simp
  ring

/-- With the back surface potential at zero, the parabolic potential at x = u·t is the product of 1 − u and pf − u·Qd/(2·Cs). -/
theorem film_potential_factored_at_zero_back_surface_potential (t es rho pf u Cs Qd : ℝ) (ht : 0 < t) (hes : 0 < es) (hrho : 0 < rho) (hpf : 0 < pf)
    (hu : 0 < u) (eCs : Cs = es / t) (eQd : Qd = rho * t) :
    pf + (0 - pf) * (u * t) / t - rho * (u * t) * (t - u * t) / (2 * es) = (1 - u) * (pf - u * Qd / (2 * Cs)) := by
  subst eQd eCs
  field_simp
  ring

end FilmPotentialAndFrontThresholdVoltage
